import Mathlib

/-!
# Image charge and ionic states of an atom near a metal surface

An atom stands in vacuum before a flat, unlimited, perfectly conducting metal that responds statically. Its ions, singly charged, act as point charges; the neutral atom's energy does not depend on distance, and electronic coupling between charge states is left out.

In the electrostatic part, a point charge Q is at distance zp from the image plane s = 0, where s is the normal coordinate, positive in the vacuum. rho is the lateral distance from the axis through the charge, ep the vacuum permittivity and sg the surface charge density.

For the atom, ion and aff are the ionisation energy and electron affinity of the free atom, and ph is the metal's work function. In the sum and difference of ion energies, w is the image energy lowering e²/(16π ep z) at distance z; in the crossing distance w/(ph − aff), w is the coefficient e²/(16π ep).
-/

open Real

namespace ImageChargeAndIonicStatesOf

/-- The potential of the point charge and its opposite image charge is zero on the image plane s = 0. -/
theorem potential_vanishes_on_image_plane (Q ep zp rho : ℝ) (hQ : 0 < Q) (hep : 0 < ep) (hzp : 0 < zp) (hrho : 0 < rho)
    (hne : √(rho ^ 2 + (0 - zp) ^ 2) ≠ 0) (hne1 : √(rho ^ 2 + (0 + zp) ^ 2) ≠ 0) :
    Q / (4 * π * ep) * (1 / √(rho ^ 2 + (0 - zp) ^ 2) - 1 / √(rho ^ 2 + (0 + zp) ^ 2)) = 0 := by
  ring

/-- At the image plane, −ep times the derivative of the potential with respect to s equals the surface charge density −Q·zp/(2π(rho² + zp²)^(3/2)). -/
theorem surface_charge_density_from_potential_gradient (Q ep zp rho sg : ℝ) (hQ : 0 < Q) (hep : 0 < ep) (hzp : 0 < zp) (hrho : 0 < rho)
    (hne : √(rho ^ 2 + (0 - zp) ^ 2) ≠ 0) (hne1 : √(rho ^ 2 + (0 + zp) ^ 2) ≠ 0)
    (esg : sg = (-Q) * zp / (2 * π * (√(rho ^ 2 + zp ^ 2)) ^ 3)) :
    (-ep) * deriv (fun s ↦ Q / (4 * π * ep) * (1 / √(rho ^ 2 + (s - zp) ^ 2) - 1 / √(rho ^ 2 + (s + zp) ^ 2))) 0 = sg := by
  subst esg
  have hder : HasDerivAt (fun s ↦ Q / (4 * π * ep) * (1 / √(rho ^ 2 + (s - zp) ^ 2) - 1 / √(rho ^ 2 + (s + zp) ^ 2))) _ 0 :=
    (((hasDerivAt_const _ 1).fun_div (((((hasDerivAt_id' _).sub_const zp).fun_pow 2).const_add (rho ^ 2)).sqrt (by positivity)) (by positivity)).fun_sub ((hasDerivAt_const _ 1).fun_div (((((hasDerivAt_id' _).add_const zp).fun_pow 2).const_add (rho ^ 2)).sqrt (by positivity)) (by positivity))).const_mul (Q / (4 * π * ep))
  rw [hder.deriv]
  field_simp
  ring

/-- The energies of the cation and the anion, each relative to the neutral atom, add up to ion − aff − 2w. The work function cancels. -/
theorem sum_of_ion_energies_eliminates_work_function (ion aff ph w : ℝ) (hion : 0 < ion) (haff : 0 < aff) (hph : 0 < ph) (hw : 0 < w) :
    ion - ph - w + (ph - aff - w) = ion - aff - 2 * w := by
  ring

/-- The energy of the cation minus that of the anion is ion + aff − 2ph. The image energy cancels. -/
theorem difference_of_ion_energies_eliminates_image_energy (ion aff ph w : ℝ) (hion : 0 < ion) (haff : 0 < aff) (hph : 0 < ph) (hw : 0 < w) :
    ion - ph - w - (ph - aff - w) = ion + aff - 2 * ph := by
  ring

/-- The derivative of the anionic crossing distance w/(ph − aff) with respect to the work function ph is minus that distance divided by ph − aff, provided ph differs from aff. -/
theorem deriv_anionic_crossing_distance_wrt_work_function (aff ph w : ℝ) (haff : 0 < aff) (hph : 0 < ph) (hw : 0 < w) (hne : ph - aff ≠ 0) :
    deriv (fun ph ↦ w / (ph - aff)) ph = (-(w / (ph - aff))) / (ph - aff) := by
  have hder : HasDerivAt (fun ph ↦ w / (ph - aff)) _ ph :=
    (hasDerivAt_const _ w).fun_div ((hasDerivAt_id' _).sub_const aff) hne
  rw [hder.deriv]
  field_simp
  ring

end ImageChargeAndIonicStatesOf
